import Mathlib

/-!
# Efficiency of a Doherty amplifier between its two peaks

In a Doherty amplifier, a main and a peaking transistor share one supply voltage and work as ideal class B current sources with all harmonics shorted. The main device feeds the load node through a lossless quarter-wave line. The peaking device and the load resistance sit at the node, where currents and voltage are in phase.

x is the amplitude of the node voltage divided by the supply voltage, and u = 1/x. b, between 0 and 1, is the value of x above which the peaking device conducts. From there up to x = 1, the voltage amplitude at the main device equals the supply voltage.

The efficiency η is load power over supply power. For b ≤ x ≤ 1 it is (π/4)·x²/((1 + b)x − b). It peaks at π/4 for x = b and x = 1, and dips to πb/(1 + b)² in between.
-/

open Real

namespace EfficiencyOfADohertyAmplifierBetween

/-- The derivative with respect to x of x²/((1 + b)x − b), the efficiency above the transition divided by π/4, is x((1 + b)x − 2b)/((1 + b)x − b)². -/
theorem deriv_normalized_efficiency_above_transition (x b : ℝ) (hx : 0 < x) (hb : 0 < b) (hne : (1 + b) * x - b ≠ 0)
    (hne1 : ((1 + b) * x - b) ^ 2 ≠ 0) :
    deriv (fun x ↦ x ^ 2 / ((1 + b) * x - b)) x = x * ((1 + b) * x - 2 * b) / ((1 + b) * x - b) ^ 2 := by
  have hder : HasDerivAt (fun x ↦ x ^ 2 / ((1 + b) * x - b)) _ x :=
    ((hasDerivAt_id' _).fun_pow 2).fun_div (((hasDerivAt_id' _).const_mul (1 + b)).sub_const b) hne
  rw [hder.deriv]
  ring

/-- The relative loss of efficiency from the peaks to the dip, 1 − 4b/(1 + b)², equals the square of (1 − b)/(1 + b). -/
theorem relative_efficiency_loss_at_dip_eq_square (b : ℝ) (hb : 0 < b) :
    1 - 4 * b / (1 + b) ^ 2 = ((1 - b) / (1 + b)) ^ 2 := by
  field_simp
  ring

/-- The main device's share b/x of the load power, plus the peaking device's share 1 − b/x divided by its relative voltage amplitude x, equals ((1 + b)x − b)/x², which is π/(4η) above the transition. -/
theorem weighted_power_shares_eq_inverse_normalized_efficiency (x b : ℝ) (hx : 0 < x) (hb : 0 < b) :
    b / x + (1 - b / x) / x = ((1 + b) * x - b) / x ^ 2 := by
  field_simp
  ring

/-- Written in u, the quantity π/(4η) above the transition is (1 + b)u − bu². It equals (1 + b)²/(4b) minus b times the square of u − (1 + b)/(2b). -/
theorem inverse_normalized_efficiency_complete_square (b u : ℝ) (hb : 0 < b) (hu : 0 < u) :
    (1 + b) * u - b * u ^ 2 = (1 + b) ^ 2 / (4 * b) - b * (u - (1 + b) / (2 * b)) ^ 2 := by
  field_simp
  ring

end EfficiencyOfADohertyAmplifierBetween
